import Mathlib

/-!
# Electron counts of condensed metal clusters from localised pairs

All valence electrons of a metal cluster are assumed to form localised pairs, an m-centre pair using one orbital on each of m metal atoms, and each atom taking part in nine pairs (18-electron rule). Here p1, p2, p3, p4 count the one- to four-centre pairs, and L = p2 + 2·p3 + 3·p4 is their total weight, an m-centre pair weighing m − 1.

Two parent clusters with nA and nB metal atoms and weights LA and LB condense by sharing s atoms: a vertex, edge or triangular face (s = 1, 2, 3), with s(s − 1)/2 edges. In each parent, the bond pairs (m ≥ 2) wholly inside this common unit are assumed to be one two-centre pair per edge. Condensation keeps all bond pairs, the shared ones once, and adds none. The theorems are algebraic identities with all variables taken as positive reals.
-/

open Real

namespace ElectronCountsOfCondensedMetalClusters

/-- For a cluster with pairs on up to four centres, the electron count 2(p1 + p2 + p3 + p4) equals 18n − 2L, where n = (p1 + 2·p2 + 3·p3 + 4·p4)/9 is the number of metal atoms. -/
theorem electron_count_from_atoms_and_pair_weight (p1 p2 p3 p4 : ℝ) (hp1 : 0 < p1) (hp2 : 0 < p2) (hp3 : 0 < p3) (hp4 : 0 < p4) :
    2 * (p1 + p2 + p3 + p4) = 18 * (p1 + 2 * p2 + 3 * p3 + 4 * p4) / 9 - 2 * (p2 + 2 * p3 + 3 * p4) := by
  ring

/-- The electron count of the common unit, 18 for each of its s atoms less 2 for each of its s(s − 1)/2 edges, equals s(19 − s). -/
theorem common_unit_electron_count (s : ℝ) (hs : 0 < s) :
    18 * s - 2 * (s * (s - 1) / 2) = s * (19 - s) := by
  ring

/-- For a condensed cluster with n = nA + nB − s atoms and weight L = LA + LB − s(s − 1)/2, the count 18n − 2L equals the sum of the parent counts 18·nA − 2·LA and 18·nB − 2·LB, minus s(19 − s). -/
theorem condensed_count_eq_parent_counts_sub_common_unit (nA nB LA LB s : ℝ) (hnA : 0 < nA) (hnB : 0 < nB) (hLA : 0 < LA) (hLB : 0 < LB)
    (hs : 0 < s) :
    18 * (nA + nB - s) - 2 * (LA + LB - s * (s - 1) / 2) = 18 * nA - 2 * LA + (18 * nB - 2 * LB) - s * (19 - s) := by
  ring

end ElectronCountsOfCondensedMetalClusters
